import Mathlib

/-!
# Superpotential and added potential of the rationally extended radial oscillator

The radial oscillator (units 2m = 1) has radius r, frequency om = ω, angular momentum ll = l, and hb = ħ. With a = ħ(l + 1), its rationally extended superpotential is taken to be

Wdim = ωr/2 − a/r + 2ħωr/(ωr² + 2a − ħ) − 2ħωr/(ωr² + 2a + ħ).

The dimensionless quantities are x = r√(ω/2ħ), z = x², lam = λ = l + 1, al = α = l + 1/2 and Npoly = N = (x² + λ)² − 1/4. In units of √(ħω/2), the superpotential is w = x − λ/x + δ, with extension δ = 2x/N. In units of ħω/2, the extension adds u(z) = 4(z − α)/(z + α)² to the potential w² − dw/dx. The theorems are algebra and calculus steps concerning Wdim, δ and u.
-/

open Real

namespace SuperpotentialAndAddedPotentialOfThe

/-- For positive r, ω, ħ and l and nonzero denominators, the two extension terms of the superpotential combine into 4ħ²ωr/[(ωr² + 2a)² − ħ²], where a = ħ(l + 1). -/
theorem superpotential_extension_as_single_fraction (r om hb ll Wdim : ℝ) (hr : 0 < r) (hom : 0 < om) (hhb : 0 < hb) (hll : 0 < ll)
    (hne : om * r ^ 2 + 2 * hb * (ll + 1) - hb ≠ 0)
    (hne1 : (om * r ^ 2 + 2 * hb * (ll + 1)) ^ 2 - hb ^ 2 ≠ 0)
    (eWdim : Wdim = om * r / 2 - hb * (ll + 1) / r + 2 * hb * om * r / (om * r ^ 2 + 2 * hb * (ll + 1) - hb) - 2 * hb * om * r / (om * r ^ 2 + 2 * hb * (ll + 1) + hb)) :
    Wdim = om * r / 2 - hb * (ll + 1) / r + 4 * hb ^ 2 * om * r / ((om * r ^ 2 + 2 * hb * (ll + 1)) ^ 2 - hb ^ 2) := by
  subst eWdim
  field_simp
  ring

/-- For x > 0, λ > 0 and N ≠ 0, the extension δ = 2x/N has the derivative dδ/dx = 2/N − 8x²(x² + λ)/N². -/
theorem derivative_of_superpotential_extension (x lam Npoly : ℝ) (hx : 0 < x) (hlam : 0 < lam) (hne : (x ^ 2 + lam) ^ 2 - 1 / 4 ≠ 0)
    (hne1 : Npoly ≠ 0) (hne2 : Npoly ^ 2 ≠ 0) (eNpoly : Npoly = (x ^ 2 + lam) ^ 2 - 1 / 4) :
    deriv (fun x ↦ 2 * x / ((x ^ 2 + lam) ^ 2 - 1 / 4)) x = 2 / Npoly - 8 * x ^ 2 * (x ^ 2 + lam) / Npoly ^ 2 := by
  subst eNpoly
  have hder : HasDerivAt (fun x ↦ 2 * x / ((x ^ 2 + lam) ^ 2 - 1 / 4)) _ x :=
    ((hasDerivAt_id' _).const_mul 2).fun_div (((((hasDerivAt_id' _).fun_pow 2).add_const lam).fun_pow 2).sub_const (1 / 4)) hne
  rw [hder.deriv]
  field_simp
  ring

/-- For z > 0 and α > 0, the added potential has the slope du/dz = 4(3α − z)/(z + α)³. -/
theorem derivative_of_added_potential (z al : ℝ) (hz : 0 < z) (hal : 0 < al) :
    deriv (fun z ↦ 4 * (z - al) / (z + al) ^ 2) z = 4 * (3 * al - z) / (z + al) ^ 3 := by
  have hder : HasDerivAt (fun z ↦ 4 * (z - al) / (z + al) ^ 2) _ z :=
    (((hasDerivAt_id' _).sub_const al).const_mul 4).fun_div (((hasDerivAt_id' _).add_const al).fun_pow 2) (by positivity)
  rw [hder.deriv]
  field_simp
  ring

/-- For α > 0, the added potential u takes the value 1/(2α) at z = 3α. -/
theorem added_potential_at_three_alpha (al : ℝ) (hal : 0 < al) :
    4 * (3 * al - al) / (3 * al + al) ^ 2 = 1 / (2 * al) := by
  field_simp
  ring

/-- For α > 0, the added potential u takes the value −4/α at z = 0. -/
theorem added_potential_at_origin (al : ℝ) (hal : 0 < al) (hne : (0 + al) ^ 2 ≠ 0) :
    4 * (0 - al) / (0 + al) ^ 2 = (-4) / al := by
  field_simp
  ring

end SuperpotentialAndAddedPotentialOfThe
